import Mathlib

/-!
# Two algebraic steps toward the multipole polarisabilities of a hydrogen-like atom

One nonrelativistic, spinless electron is bound in its ground state to a fixed point nucleus of charge Z, in atomic units. It is perturbed by λ r^L P_L(cos θ), where λ is the strength, r and θ are the electron's radius and polar angle, and P_L is the Legendre polynomial of multipole order L = 1, 2, 3, … The polarisability α_L is defined by the second-order energy shift −½α_L λ² in the formal Rayleigh–Schrödinger series. The first-order wave function and the ground-state radial means give

α_L = (2L + 2)!/[(2L + 1) 2^(2L) Z^(2L+2)] × [1/L + (2L + 3)/(2L + 2)].

The theorems prove the algebra that simplifies the last bracket, on the way to α_L = (L + 2)(2L + 1)!/[L 2^(2L) Z^(2L+2)]. Their only symbol, L, is the multipole order, taken as a positive real number.
-/

open Real

namespace TwoAlgebraicStepsTowardTheMultipole

/-- For L > 0, the bracket 1/L + (2L + 3)/(2L + 2) in the polarisability of order L equals (2L² + 5L + 2)/[L(2L + 2)]. -/
theorem polarisability_bracket_over_common_denominator (L : ℝ) (hL : 0 < L) :
    1 / L + (2 * L + 3) / (2 * L + 2) = (2 * L ^ 2 + 5 * L + 2) / (L * (2 * L + 2)) := by
  field_simp
  ring

/-- For L > 0, the numerator 2L² + 5L + 2 of the bracket in the polarisability factorises as (2L + 1)(L + 2). -/
theorem polarisability_bracket_numerator_factorises (L : ℝ) (hL : 0 < L) :
    2 * L ^ 2 + 5 * L + 2 = (2 * L + 1) * (L + 2) := by
  ring

end TwoAlgebraicStepsTowardTheMultipole
